import Mathlib

/-!
# Sensitivity of the wetting threshold of a salt-loaded pore

A rigid cylindrical pore holds a non-volatile model salt whose saturated solution is bounded by a spherical meniscus. The vapour is ideal. The Young–Laplace law and equilibrium with the vapour give the relative humidity above which the pore takes up liquid:

RH_c = a_w exp(−κ), κ = 2γV_w cos θ / (rRT).

The theorems take this formula as given and differentiate ln RH_c with respect to one variable, holding the others fixed.

Here xa is the water activity a_w of the saturated pore solution, xr the pore radius r, xg the surface tension γ, xT the temperature T, and xth the contact angle θ in radians, measured through the liquid. The symbol xv is V_w/R, the partial molar volume of water divided by the gas constant. Thus κ = 2·xg·xv·cos(xth)/(xr·xT). All six variables are positive.
-/

open Real

namespace SensitivityOfTheWettingThresholdOf

/-- The logarithmic sensitivity of the wetting threshold to the water activity is one: a_w ∂(ln RH_c)/∂a_w = 1. -/
theorem threshold_log_sensitivity_to_activity_eq_one (xr xg xv xT xa xth : ℝ) (hxr : 0 < xr) (hxg : 0 < xg) (hxv : 0 < xv) (hxT : 0 < xT)
    (hxa : 0 < xa) (hxth : 0 < xth) :
    xa * deriv (fun xa ↦ log (xa * exp ((-2) * xg * xv * cos xth / (xr * xT)))) xa = 1 := by
  have hder : HasDerivAt (fun xa ↦ log (xa * exp ((-2) * xg * xv * cos xth / (xr * xT)))) _ xa :=
    ((hasDerivAt_id' _).mul_const (exp ((-2) * xg * xv * cos xth / (xr * xT)))).log (by positivity)
  rw [hder.deriv]
  field_simp

/-- With the water activity and the other variables fixed, the logarithmic sensitivity of the wetting threshold to the pore radius is r ∂(ln RH_c)/∂r = κ. -/
theorem threshold_log_sensitivity_to_radius_eq_kappa (xr xg xv xT xa xth : ℝ) (hxr : 0 < xr) (hxg : 0 < xg) (hxv : 0 < xv) (hxT : 0 < xT)
    (hxa : 0 < xa) (hxth : 0 < xth) :
    xr * deriv (fun xr ↦ log (xa * exp ((-2) * xg * xv * cos xth / (xr * xT)))) xr = 2 * xg * xv * cos xth / (xr * xT) := by
  have hder : HasDerivAt (fun xr ↦ log (xa * exp ((-2) * xg * xv * cos xth / (xr * xT)))) _ xr :=
    (((hasDerivAt_const _ ((-2) * xg * xv * cos xth)).fun_div ((hasDerivAt_id' _).mul_const xT) (by positivity)).exp.const_mul xa).log (by positivity)
  rw [hder.deriv]
  field_simp
  ring

/-- With the water activity, surface tension and the other variables fixed, the logarithmic sensitivity of the wetting threshold to the temperature is T ∂(ln RH_c)/∂T = κ. -/
theorem threshold_log_sensitivity_to_temperature_eq_kappa (xr xg xv xT xa xth : ℝ) (hxr : 0 < xr) (hxg : 0 < xg) (hxv : 0 < xv) (hxT : 0 < xT)
    (hxa : 0 < xa) (hxth : 0 < xth) :
    xT * deriv (fun xT ↦ log (xa * exp ((-2) * xg * xv * cos xth / (xr * xT)))) xT = 2 * xg * xv * cos xth / (xr * xT) := by
  have hder : HasDerivAt (fun xT ↦ log (xa * exp ((-2) * xg * xv * cos xth / (xr * xT)))) _ xT :=
    (((hasDerivAt_const _ ((-2) * xg * xv * cos xth)).fun_div ((hasDerivAt_id' _).const_mul xr) (by positivity)).exp.const_mul xa).log (by positivity)
  rw [hder.deriv]
  field_simp
  ring

/-- With the water activity, contact angle and the other variables fixed, the logarithmic sensitivity of the wetting threshold to the surface tension is γ ∂(ln RH_c)/∂γ = −κ. -/
theorem threshold_log_sensitivity_to_surface_tension_eq_neg_kappa (xr xg xv xT xa xth : ℝ) (hxr : 0 < xr) (hxg : 0 < xg) (hxv : 0 < xv) (hxT : 0 < xT)
    (hxa : 0 < xa) (hxth : 0 < xth) :
    xg * deriv (fun xg ↦ log (xa * exp ((-2) * xg * xv * cos xth / (xr * xT)))) xg = (-2) * xg * xv * cos xth / (xr * xT) := by
  have hder : HasDerivAt (fun xg ↦ log (xa * exp ((-2) * xg * xv * cos xth / (xr * xT)))) _ xg :=
    ((((((hasDerivAt_id' _).const_mul (-2)).mul_const xv).mul_const (cos xth)).div_const (xr * xT)).exp.const_mul xa).log (by positivity)
  rw [hder.deriv]
  field_simp

/-- With the other variables fixed, the logarithmic sensitivity of the wetting threshold to xv = V_w/R, the partial molar volume of water divided by the gas constant, is xv ∂(ln RH_c)/∂xv = −κ. -/
theorem threshold_log_sensitivity_to_water_volume_eq_neg_kappa (xr xg xv xT xa xth : ℝ) (hxr : 0 < xr) (hxg : 0 < xg) (hxv : 0 < xv) (hxT : 0 < xT)
    (hxa : 0 < xa) (hxth : 0 < xth) :
    xv * deriv (fun xv ↦ log (xa * exp ((-2) * xg * xv * cos xth / (xr * xT)))) xv = (-2) * xg * xv * cos xth / (xr * xT) := by
  have hder : HasDerivAt (fun xv ↦ log (xa * exp ((-2) * xg * xv * cos xth / (xr * xT)))) _ xv :=
    (((((hasDerivAt_id' _).const_mul ((-2) * xg)).mul_const (cos xth)).div_const (xr * xT)).exp.const_mul xa).log (by positivity)
  rw [hder.deriv]
  field_simp

end SensitivityOfTheWettingThresholdOf
